import Mathlib

/-!
# Oxygen along a catalyst bed that removes hydrogen peroxide

Water with dissolved hydrogen peroxide, oxygen and excess hydrogen passes through a uniform catalyst bed in steady plug flow at a constant volumetric rate. Peroxide decomposes by H₂O₂ → H₂O + ½ O₂ at the rate a times its concentration, and oxygen is removed by O₂ + 2 H₂ → 2 H₂O at the rate b times its concentration, both per bed volume. The rate constants a and b are positive, and all species stay dissolved. The inlet concentrations, as amounts of substance per volume of water, are p for peroxide and o for oxygen. The empty-bed residence time t is the bed volume from the inlet to a cross-section, divided by the flow rate. The oxygen concentration at t is prof for a ≠ b, and equalk when both rate constants equal a.
-/

open Real

namespace OxygenAlongACatalystBedThat

/-- For different rate constants, the derivative of the oxygen profile with respect to t equals the formation rate from the remaining peroxide, a·p·exp(−a·t)/2, minus the removal rate b·prof. -/
theorem oxygen_profile_satisfies_balance (a b p o t prof : ℝ) (ha : 0 < a) (hb : 0 < b) (hp : 0 < p) (ho : 0 < o) (ht : 0 < t)
    (hne : 2 * (b - a) ≠ 0)
    (eprof : prof = o * exp ((-b) * t) + a * p * (exp ((-a) * t) - exp ((-b) * t)) / (2 * (b - a))) :
    deriv (fun t ↦ o * exp ((-b) * t) + a * p * (exp ((-a) * t) - exp ((-b) * t)) / (2 * (b - a))) t = a * p * exp ((-a) * t) / 2 - b * prof := by
  subst eprof
  have hder : HasDerivAt (fun t ↦ o * exp ((-b) * t) + a * p * (exp ((-a) * t) - exp ((-b) * t)) / (2 * (b - a))) _ t :=
    (((hasDerivAt_id' _).const_mul (-b)).exp.const_mul o).fun_add (((((hasDerivAt_id' _).const_mul (-a)).exp.fun_sub ((hasDerivAt_id' _).const_mul (-b)).exp).const_mul (a * p)).div_const (2 * (b - a)))
  rw [hder.deriv]
  grind

/-- For different rate constants, the oxygen profile at t = 0 has the inlet value o. -/
theorem oxygen_profile_at_inlet (a b p o : ℝ) (ha : 0 < a) (hb : 0 < b) (hp : 0 < p) (ho : 0 < o) (hne : 2 * (b - a) ≠ 0) :
    o * exp ((-b) * 0) + a * p * (exp ((-a) * 0) - exp ((-b) * 0)) / (2 * (b - a)) = o := by
  norm_num

/-- When both rate constants equal a, the derivative of the oxygen profile (o + a·p·t/2)·exp(−a·t) with respect to t equals the formation rate from the remaining peroxide minus the removal rate a·equalk. -/
theorem equal_rate_oxygen_profile_satisfies_balance (a p o t equalk : ℝ) (ha : 0 < a) (hp : 0 < p) (ho : 0 < o) (ht : 0 < t)
    (eequalk : equalk = (o + a * p * t / 2) * exp ((-a) * t)) :
    deriv (fun t ↦ (o + a * p * t / 2) * exp ((-a) * t)) t = a * p * exp ((-a) * t) / 2 - a * equalk := by
  subst eequalk
  have hder : HasDerivAt (fun t ↦ (o + a * p * t / 2) * exp ((-a) * t)) _ t :=
    ((((hasDerivAt_id' _).const_mul (a * p)).div_const 2).const_add o).fun_mul ((hasDerivAt_id' _).const_mul (-a)).exp
  rw [hder.deriv]
  ring

/-- When both rate constants equal a, the derivative of the oxygen profile with respect to t is zero at t = (1 − 2·o/p)/a. -/
theorem equal_rate_oxygen_profile_stationary_point (a p o : ℝ) (ha : 0 < a) (hp : 0 < p) (ho : 0 < o) :
    deriv (fun t ↦ (o + a * p * t / 2) * exp ((-a) * t)) ((1 - 2 * o / p) / a) = 0 := by
  have hder : HasDerivAt (fun t ↦ (o + a * p * t / 2) * exp ((-a) * t)) _ ((1 - 2 * o / p) / a) :=
    ((((hasDerivAt_id' _).const_mul (a * p)).div_const 2).const_add o).fun_mul ((hasDerivAt_id' _).const_mul (-a)).exp
  rw [hder.deriv]
  field_simp
  ring

end OxygenAlongACatalystBedThat
